import Mathlib

/-!
# Leeson's formula for a noisy parallel resonant circuit

An oscillator is modelled as a parallel resonant circuit with capacitance Cap and total conductance G, of which g0 is resonator loss and the rest is load. An active device cancels G and holds the peak voltage at A without shifting the phase. w0 is the angular resonance frequency and dw the angular offset from it, small against w0. The loaded quality factor is Q = w0·Cap/G, the unloaded one Q₀ = w0·Cap/g0, and the dissipated power P = G·A²/2.

The white noise current has the one-sided density 4·Fs·kT·G per hertz, with noise factor Fs and thermal energy kT (Boltzmann constant times temperature). Half of the resulting voltage noise density is taken as phase noise. For a single noise tone added to the carrier, ep is its amplitude divided by A, and y its phase relative to the carrier.
-/

open Real

namespace LeesonSFormulaForANoisy

/-- The load's share of the total conductance, and so of the dissipated power, is 1 − Q/Q₀. -/
theorem load_power_fraction_eq_one_sub_loaded_q_div_unloaded_q (w0 Cap G g0 : ℝ) (hw0 : 0 < w0) (hCap : 0 < Cap) (hG : 0 < G) (hg0 : 0 < g0) :
    (G - g0) / G = 1 - w0 * Cap / G / (w0 * Cap / g0) := by
  field_simp

/-- The squared impedance magnitude of the compensated circuit near resonance, 1/(2·Cap·dw)², equals (1/G²)·(w0/(2·Q·dw))². -/
theorem compensated_tank_impedance_sq_in_terms_of_loaded_q (w0 dw Cap G : ℝ) (hw0 : 0 < w0) (hdw : 0 < dw) (hCap : 0 < Cap) (hG : 0 < G) :
    1 / (2 * Cap * dw) ^ 2 = 1 / G ^ 2 * (w0 / (2 * (w0 * Cap / G) * dw)) ^ 2 := by
  field_simp

/-- The derivative of the carrier's phase deviation with respect to the relative tone amplitude ep, taken at ep = 0, is sin y. -/
theorem deriv_carrier_phase_by_relative_tone_amplitude (y : ℝ) (hy : 0 < y) (hne : 1 + 0 * cos y ≠ 0) :
    deriv (fun ep ↦ arctan (ep * sin y / (1 + ep * cos y))) 0 = sin y := by
  have hder : HasDerivAt (fun ep ↦ arctan (ep * sin y / (1 + ep * cos y))) _ 0 :=
    (((hasDerivAt_id' _).mul_const (sin y)).fun_div (((hasDerivAt_id' _).mul_const (cos y)).const_add 1) (by positivity)).arctan
  rw [hder.deriv]
  ring

/-- Half the voltage noise density divided by the carrier's mean-square voltage A²/2 equals Leeson's expression (2·Fs·kT/P)·(w0/(2·Q·dw))². -/
theorem leeson_formula_from_phase_noise_to_carrier_ratio (w0 dw Cap G A Fs kT : ℝ) (hw0 : 0 < w0) (hdw : 0 < dw) (hCap : 0 < Cap) (hG : 0 < G)
    (hA : 0 < A) (hFs : 0 < Fs) (hkT : 0 < kT) :
    4 * Fs * kT * G / (2 * Cap * dw) ^ 2 / 2 / (A ^ 2 / 2) = 2 * Fs * kT / (G * A ^ 2 / 2) * (w0 / (2 * (w0 * Cap / G) * dw)) ^ 2 := by
  field_simp
  ring

end LeesonSFormulaForANoisy
